import Mathlib

/-!
# Defocused image of a line grating under an extended source

A thin line grating of pitch P is imaged by an aberration-free lens of numerical aperture NA in monochromatic scalar light of wavelength L. Z > 0 is the defocus and x the position across the lines; everything is referred to the image side, with refractive index 1. Each point of a uniform incoherent source supplies a plane wave with transverse direction cosines (sx, sy). These fill a centred disc of radius Q = a·NA, where a is the pupil fill fraction. Diffraction order m (likewise n) has direction cosines (sx + mL/P, sy). Its paraxial propagation phase, apart from a term common to all orders, is −(πZ/L)·((sx + mL/P)² + sy²). For every source point, orders 0 and ±1 pass the pupil when a < 1 and P ≥ L/((1 − a)·NA), and orders ±3 and beyond are blocked when P < 3L/((1 + a)·NA).
-/

open Real

namespace DefocusedImageOfALineGrating

/-- For positive m and n, the paraxial phase of order m minus that of order n equals −(m² − n²)·πLZ/P² − (m − n)·u·sx/Q, with u = 2πQZ/P. The first term is the same for all source points, and the second is linear in sx. -/
theorem paraxial_phase_difference_of_orders (sx sy L P Z Q m n : ℝ) (hL : 0 < L) (hP : 0 < P) (hZ : 0 < Z) (hQ : 0 < Q) (hm : 0 < m)
    (hn : 0 < n) :
    (-(π * Z / L)) * ((sx + m * L / P) ^ 2 + sy ^ 2 - ((sx + n * L / P) ^ 2 + sy ^ 2)) = (-(m ^ 2 - n ^ 2)) * π * L * Z / P ^ 2 - (m - n) * (2 * π * Q * Z / P) * sx / Q := by
  field_simp
  ring

/-- For one source point, the paraxial phase of the fringe of orders 1 and 0 at defocus Z equals the in-focus phase 2πx/P with the fringe displaced by LZ/(2P) + Z·sx. -/
theorem fringe_phase_is_shifted_in_focus_phase (sx x L P Z : ℝ) (hL : 0 < L) (hP : 0 < P) (hZ : 0 < Z) :
    2 * π * x / P - π * Z / L * ((sx + L / P) ^ 2 - sx ^ 2) = 2 * π / P * (x - L * Z / (2 * P) - Z * sx) := by
  field_simp
  ring

/-- The product of the wave number 2π/L, the source radius Q and the distance LZ/P equals u = 2πQZ/P. Here LZ/P is the separation in the focal plane of paraxial rays of orders 0 and 1 that meet at defocus Z. -/
theorem coherence_argument_equals_defocus_parameter (L P Z Q : ℝ) (hL : 0 < L) (hP : 0 < P) (hZ : 0 < Z) (hQ : 0 < Q) :
    2 * π / L * Q * (L * Z / P) = 2 * π * Q * Z / P := by
  field_simp

/-- In units of L/NA, the pitch limit 3/(1 + a) for blocking the third orders minus the pitch limit 1/(1 − a) for passing the first orders equals 2(1 − 2a)/(1 − a²), for positive a ≠ 1. -/
theorem difference_of_pitch_limits (a : ℝ) (ha : 0 < a) (hne : 1 - a ≠ 0) (hne1 : 1 - a ^ 2 ≠ 0) :
    3 / (1 + a) - 1 / (1 - a) = 2 * (1 - 2 * a) / (1 - a ^ 2) := by
  field_simp
  ring

end DefocusedImageOfALineGrating
